import Mathlib

/-!
# Bending energy and closure of two touching resist lines

Two identical, long resist lines stand on a substrate, clamped at the base, and touch near their tops after drying. They are linearly elastic and bend with small slopes. Energies are per unit length along the lines.

At a given height z above the substrate, x and y are the second derivatives with respect to z of the sideways displacements of the two lines, each displacement counted positive toward the other line. Both are taken positive here. D is the bending stiffness of one line.

The closure is the sum of the two displacements. Below the contact it has the form d·(3z²/a² − 2z³/a³), where d is the initial gap between the lines and a is the height of the lower edge of the contact above the substrate.
-/

open Real

namespace BendingEnergyAndClosureOfTwo

/-- The bending energy of the two lines per unit height, D/2·(x² + y²), equals D/4 times the sum of the squares of x + y and x − y. -/
theorem pair_bending_energy_eq_sum_and_difference_form (x y D : ℝ) (hx : 0 < x) (hy : 0 < y) (hD : 0 < D) :
    D / 2 * (x ^ 2 + y ^ 2) = D / 4 * ((x + y) ^ 2 + (x - y) ^ 2) := by
  ring

/-- At the lower edge of the contact, z = a, the cubic closure equals the initial gap d. -/
theorem cubic_closure_at_contact_edge_eq_gap (a d : ℝ) (ha : 0 < a) (hd : 0 < d) :
    d * (3 * a ^ 2 / a ^ 2 - 2 * a ^ 3 / a ^ 3) = d := by
  field_simp
  ring

end BendingEnergyAndClosureOfTwo
